import Mathlib

/-!
# Germanium oxidation by oxygen atoms with loss in the oxide

Oxygen atoms diffuse through a planar GeO₂ layer of thickness x; those that reach the germanium form new oxide. Others are lost at fixed sites: an empty site captures a mobile atom (rate coefficient k1), and an occupied one pairs its held atom with a mobile one to O₂ (k2). th is the occupied fraction of sites, taken as stationary.

The loss per volume is κ times the concentration, whose profile is taken as stationary at each thickness. z is the depth from the outer surface, D the diffusivity, C0 the concentration at z = 0, and lam = √(D/κ) the loss length.

The atoms react at the germanium either at once or at first order with rate constant k_s. For the second case, q = x/lam, br = D/(k_s·lam), and ci is the concentration at the germanium divided by C0. Time is then in units of lam²/(v·D·C0), with v the oxide volume per oxygen atom.
-/

open Real

namespace GermaniumOxidationByOxygenAtomsWith

/-- At the stationary occupation th = k1/(k1 + k2), capture by empty sites and pairing at occupied sites together give the loss coefficient 2·k1·k2/(k1 + k2) per site. -/
theorem site_loss_coefficient_at_stationary_occupation (k1 k2 th : ℝ) (hk1 : 0 < k1) (hk2 : 0 < k2) (eth : th = k1 / (k1 + k2)) :
    k1 * (1 - th) + k2 * th = 2 * k1 * k2 / (k1 + k2) := by
  subst eth
  field_simp
  ring

/-- For the concentration profile C0·sinh((x − z)/lam)/sinh(x/lam), which vanishes at the germanium, the diffusion flux arriving there is D·C0/(lam·sinh(x/lam)). -/
theorem flux_at_germanium_from_sinh_profile (x lam D C0 : ℝ) (hx : 0 < x) (hlam : 0 < lam) (hD : 0 < D) (hC0 : 0 < C0) :
    (-D) * deriv (fun z ↦ C0 * sinh ((x - z) / lam) / sinh (x / lam)) x = D * C0 / (lam * sinh (x / lam)) := by
  have hder : HasDerivAt (fun z ↦ C0 * sinh ((x - z) / lam) / sinh (x / lam)) _ x :=
    ((((hasDerivAt_id' _).const_sub x).div_const lam).sinh.const_mul C0).div_const (sinh (x / lam))
  rw [hder.deriv]
  simp
  ring

/-- With the interface concentration ci = br/(sinh q + br·cosh q), the flux arriving at the germanium equals the consumption by the first-order reaction, both in units of D·C0/lam. -/
theorem interface_concentration_balances_flux_and_reaction (q br ci : ℝ) (hq : 0 < q) (hbr : 0 < br) (eci : ci = br / (sinh q + br * cosh q)) :
    (1 - ci * cosh q) / sinh q = ci / br := by
  subst eci
  field_simp
  ring

/-- The derivative of the growth time cosh q − 1 + br·sinh q with respect to the thickness q is br/ci, the reciprocal of the growth rate under a first-order interface reaction. -/
theorem deriv_growth_time_eq_inverse_growth_rate (q br ci : ℝ) (hq : 0 < q) (hbr : 0 < br) (eci : ci = br / (sinh q + br * cosh q)) :
    deriv (fun q ↦ cosh q - 1 + br * sinh q) q = br / ci := by
  subst eci
  have hder : HasDerivAt (fun q ↦ cosh q - 1 + br * sinh q) _ q :=
    ((hasDerivAt_id' _).cosh.sub_const 1).fun_add ((hasDerivAt_id' _).sinh.const_mul br)
  rw [hder.deriv]
  field_simp

end GermaniumOxidationByOxygenAtomsWith
